import Mathlib

/-!
# Growth of a SiGe alloy from the gas: surface fluxes and steady composition

An ideal Si₁₋ₓGeₓ alloy exchanges atoms with an ideal, internally equilibrated gas of H₂, HCl and monomeric Si and Ge carriers. s and g are the total Si and Ge carrier pressures divided by their equilibrium values over the pure elements; x is the surface Ge fraction. Delivery is linear in pressure, removal in surface fraction, with detailed balance. A and B are the gross removal rates of pure Si and Ge; JS and JG are the net fluxes toward the solid, J their total. Qx is dx/dt times the outermost layer's atoms per area. Cc abbreviates A(1−s)+B(1−g); Jk and xk denote steady total flux and Ge fraction. Two Si carriers have delivery coefficients ka, kb, pressures pa, pb, and equilibrium pressures pa0, pb0 over pure Si. In the relative-entropy theorem, x is instead a gas mole fraction, z its change.
-/

open Real

namespace GrowthOfASigeAlloyFrom

/-- For two gas species, the relative entropy of the mole fractions (x + z, 1 − x − z) with respect to the initial ones (x, 1 − x) has zero derivative in z at z = 0. -/
theorem binary_relative_entropy_deriv_zero_at_initial_composition (x : ℝ) (hx : 0 < x) (hne : 1 - x ≠ 0) :
    deriv (fun z ↦ (x + z) * log ((x + z) / x) + (1 - x - z) * log ((1 - x - z) / (1 - x))) 0 = 0 := by
  have hder : HasDerivAt (fun z ↦ (x + z) * log ((x + z) / x) + (1 - x - z) * log ((1 - x - z) / (1 - x))) _ 0 :=
    (((hasDerivAt_id' _).const_add x).fun_mul ((((hasDerivAt_id' _).const_add x).div_const x).log (by positivity))).fun_add (((hasDerivAt_id' _).const_sub (1 - x)).fun_mul ((((hasDerivAt_id' _).const_sub (1 - x)).div_const (1 - x)).log (by positivity)))
  rw [hder.deriv]
  grind

/-- The net fluxes JS = A(s − (1 − x)) and JG = B(g − x), each divided by the removal rate of its pure element, add up to s + g − 1, whatever the surface composition x. -/
theorem normalized_flux_sum_independent_of_composition (x s g A B JG JS : ℝ) (hx : 0 < x) (hs : 0 < s) (hg : 0 < g) (hA : 0 < A) (hB : 0 < B)
    (eJG : JG = B * (g - x)) (eJS : JS = A * (s - (1 - x))) :
    JS / A + JG / B = s + g - 1 := by
  subst eJS eJG
  field_simp
  ring

/-- The germanium balance of the outermost layer, the net Ge flux JG minus the burial term x(JS + JG), equals B(1 − x)(g − x) − Ax(s − 1 + x). -/
theorem layer_germanium_balance_as_polynomial (x s g A B JG JS Qx : ℝ) (hx : 0 < x) (hs : 0 < s) (hg : 0 < g) (hA : 0 < A) (hB : 0 < B)
    (eJG : JG = B * (g - x)) (eJS : JS = A * (s - (1 - x))) (eQx : Qx = JG - x * (JS + JG)) :
    Qx = B * (1 - x) * (g - x) - A * x * (s - 1 + x) := by
  subst eQx eJS eJG
  ring

/-- On a pure silicon surface, x = 0, the germanium balance JG − x(JS + JG) equals Bg. -/
theorem layer_germanium_balance_on_pure_silicon (s g A B : ℝ) (hs : 0 < s) (hg : 0 < g) (hA : 0 < A) (hB : 0 < B) :
    B * (g - 0) - 0 * (A * (s - (1 - 0)) + B * (g - 0)) = B * g := by
  ring

/-- On a pure germanium surface, x = 1, the germanium balance JG − x(JS + JG) equals −As. -/
theorem layer_germanium_balance_on_pure_germanium (s g A B : ℝ) (hs : 0 < s) (hg : 0 < g) (hA : 0 < A) (hB : 0 < B) :
    B * (g - 1) - 1 * (A * (s - (1 - 1)) + B * (g - 1)) = (-A) * s := by
  ring

/-- For a positive total flux J, one minus the sum of the steady Si and Ge fractions As/(A + J) and Bg/(B + J), multiplied by (A + J)(B + J), equals J² + Cc·J − AB(s + g − 1). -/
theorem steady_fraction_deficit_as_quadratic_in_total_flux (s g A B J Cc : ℝ) (hs : 0 < s) (hg : 0 < g) (hA : 0 < A) (hB : 0 < B) (hJ : 0 < J)
    (eCc : Cc = A * (1 - s) + B * (1 - g)) :
    (A + J) * (B + J) * (1 - A * s / (A + J) - B * g / (B + J)) = J ^ 2 + Cc * J - A * B * (s + g - 1) := by
  subst eCc
  field_simp
  ring

/-- With Jk = (√(Cc² + 4AB(s + g − 1)) − Cc)/2 and B + Jk ≠ 0, the net Ge flux B(g − xk) at the composition xk = Bg/(B + Jk) equals xk·Jk. -/
theorem steady_fraction_satisfies_germanium_balance (s g A B Cc Jk xk : ℝ) (hs : 0 < s) (hg : 0 < g) (hA : 0 < A) (hB : 0 < B)
    (hne : B + Jk ≠ 0) (eCc : Cc = A * (1 - s) + B * (1 - g))
    (eJk : Jk = (√(Cc ^ 2 + 4 * A * B * (s + g - 1)) - Cc) / 2) (exk : xk = B * g / (B + Jk)) :
    B * (g - xk) = xk * Jk := by
  subst exk eJk eCc
  grind

/-- For two silicon carriers at arbitrary positive pressures, not necessarily in equilibrium with each other, the summed net flux has the form A(s − (1 − x)), with A replaced by ka·pa0 + kb·pb0 and s by (ka·pa + kb·pb)/(ka·pa0 + kb·pb0). -/
theorem two_carrier_silicon_flux_with_effective_saturation (x ka kb pa pb pa0 pb0 : ℝ) (hx : 0 < x) (hka : 0 < ka) (hkb : 0 < kb) (hpa : 0 < pa)
    (hpb : 0 < pb) (hpa0 : 0 < pa0) (hpb0 : 0 < pb0) :
    ka * (pa - (1 - x) * pa0) + kb * (pb - (1 - x) * pb0) = (ka * pa0 + kb * pb0) * ((ka * pa + kb * pb) / (ka * pa0 + kb * pb0) - (1 - x)) := by
  field_simp
  ring

end GrowthOfASigeAlloyFrom
